import Mathlib

/-!
# Shear stresses at a twisted interface between two crystals

Two identical crystals, treated as isotropic, linearly elastic half-spaces of shear modulus m, are joined at z = 0 and twisted by a small angle. They relax by deforming, until the elastic shear stress at the interface balances the restoring stress of the bonds. A slip harmonic a·sin(kx), of amplitude a and wavenumber k, is taken to displace the upper crystal by (a/2)·exp(−kz)·sin(kx), parallel to the interface and perpendicular to the x axis. Each slip component is assumed to cost a cosine misfit energy per unit area, whose period is the square lattice's period bb; dd is the length for which m/dd is the interface stiffness. In the first theorem x is the position along the interface; in the second, x is one component of the relative slip. The quantities x, k, a, m, bb and dd are taken positive.
-/

open Real

namespace ShearStressesAtATwistedInterface

/-- For the upper crystal's displacement (a/2)·exp(−kz)·sin(kx), the shear stress at the interface, m times the z-derivative of the displacement at z = 0, equals −(m·k·a/2)·sin(kx). -/
theorem interface_shear_stress_of_slip_harmonic (x k a m : ℝ) (hx : 0 < x) (hk : 0 < k) (ha : 0 < a) (hm : 0 < m) :
    m * deriv (fun z ↦ a / 2 * exp ((-k) * z) * sin (k * x)) 0 = (-m) * k * a / 2 * sin (k * x) := by
  have hder : HasDerivAt (fun z ↦ a / 2 * exp ((-k) * z) * sin (k * x)) _ 0 :=
    (((hasDerivAt_id' _).const_mul (-k)).exp.const_mul (a / 2)).mul_const (sin (k * x))
  rw [hder.deriv]
  simp
  ring

/-- The derivative of the misfit energy per unit area, m·bb²/(4π²·dd)·(1 − cos(2πx/bb)), with respect to the slip x is the sinusoidal restoring stress m·bb/(2π·dd)·sin(2πx/bb). -/
theorem restoring_stress_of_cosine_misfit_energy (x m bb dd : ℝ) (hx : 0 < x) (hm : 0 < m) (hbb : 0 < bb) (hdd : 0 < dd) :
    deriv (fun x ↦ m * bb ^ 2 / (4 * π ^ 2 * dd) * (1 - cos (2 * π * x / bb))) x = m * bb / (2 * π * dd) * sin (2 * π * x / bb) := by
  have hder : HasDerivAt (fun x ↦ m * bb ^ 2 / (4 * π ^ 2 * dd) * (1 - cos (2 * π * x / bb))) _ x :=
    ((((hasDerivAt_id' _).const_mul (2 * π)).div_const bb).cos.const_sub 1).const_mul (m * bb ^ 2 / (4 * π ^ 2 * dd))
  rw [hder.deriv]
  field_simp
  ring

end ShearStressesAtATwistedInterface
